import Mathlib

/-!
# Single-collision reflection of fast light ions from an amorphous target

An ion of energy Ea enters a flat amorphous target along the normal. At energy E it loses kk·√E per unit path, so its range is R₀ = 2√Ea/kk. It flies straight except for one unscreened Rutherford deflection by an infinitely heavy nucleus, treated to first order. The target has nn atoms per unit volume, and dd = Z₁Z₂e² is the product of the ion's and target's nuclear charges (Gaussian units).

The variable xi is the collision depth divided by R₀; m is the cosine between the outgoing direction and the outward normal. The ion escapes if xi < ξₘ = m/(1+m), with energy Ea·(1 − xi/ξₘ)². The reflected energy is integrated over depth by substituting t = (1 − xi/ξₘ)/(1 − xi). The reflected fraction of ions, summed over directions, is taken here as given: η = (π/6)·nn·R₀·(dd/Ea)².
-/

open Real

namespace SingleCollisionReflectionOfFastLight

/-- For m > 0, xi > 0 and xi ≠ 1, the substitution variable t = (1 − xi/ξₘ)/(1 − xi), with ξₘ = m/(1+m), has the derivative −1/(m(1 − xi)²) with respect to the scaled collision depth xi. -/
theorem deriv_reflected_energy_substitution (m xi : ℝ) (hm : 0 < m) (hxi : 0 < xi) (hne : 1 - xi ≠ 0) (hne1 : m * (1 - xi) ^ 2 ≠ 0) :
    deriv (fun xi ↦ (1 - xi * (1 + m) / m) / (1 - xi)) xi = (-1) / (m * (1 - xi) ^ 2) := by
  have hder : HasDerivAt (fun xi ↦ (1 - xi * (1 + m) / m) / (1 - xi)) _ xi :=
    ((((hasDerivAt_id' _).mul_const (1 + m)).div_const m).const_sub 1).fun_div ((hasDerivAt_id' _).const_sub 1) hne
  rw [hder.deriv]
  field_simp
  ring

/-- With the range R₀ = 2√Ea/kk inserted, the expression (π/6)·nn·R₀·(dd/Ea)² for the reflected fraction equals (π/3)·nn·dd²/(kk·(√Ea)³), for positive Ea, kk, dd and nn. At fixed nn, dd and kk it thus varies as the incident energy to the power −3/2. -/
theorem reflected_fraction_energy_dependence (Ea kk dd nn : ℝ) (hEa : 0 < Ea) (hkk : 0 < kk) (hdd : 0 < dd) (hnn : 0 < nn) :
    π / 6 * nn * (2 * √Ea / kk) * (dd / Ea) ^ 2 = π / 3 * nn * dd ^ 2 / (kk * (√Ea) ^ 3) := by
  grind

end SingleCollisionReflectionOfFastLight
